import Mathlib

/-!
# Oxide film kinetics in the etching of SiGe with peracetic acid and dilute HF

Peracetic acid oxidizes a flat SiGe surface, and dilute HF dissolves the oxide. While a film is present, its thickness x is assumed to obey dx/dt = Gs·exp(−x/Ls) − ds. Here Gs is the oxide growth rate on a bare surface, proportional to the peracetic acid concentration; ds is the dissolution rate, proportional to the HF concentration; and Ls is the thickness that slows growth by a factor e. The etch rate is proportional to the growth rate Gs/u, where u = exp(x/Ls). Time is ts, and u0 is the initial value of u. The theorems concern u(ts) = Gs/ds + (u0 − Gs/ds)·exp(−ds·ts/Ls). For Gs > ds the film settles at u = Gs/ds. In the last two theorems one concentration jumps by the factor kk at ts = 0, starting from this steady film; Gs and ds are the values before the jump.
-/

open Real

namespace OxideFilmKineticsInTheEtching

/-- For positive parameters and times, the thickness x = Ls·ln u(ts) has time derivative Gs/u(ts) − ds, the oxide growth rate minus the dissolution rate. -/
theorem film_thickness_satisfies_rate_equation (Gs ds Ls ts u0 : ℝ) (hGs : 0 < Gs) (hds : 0 < ds) (hLs : 0 < Ls) (hts : 0 < ts)
    (hu0 : 0 < u0) (hne : Gs / ds + (u0 - Gs / ds) * exp ((-ds) * ts / Ls) ≠ 0) :
    deriv (fun ts ↦ Ls * log (Gs / ds + (u0 - Gs / ds) * exp ((-ds) * ts / Ls))) ts = Gs / (Gs / ds + (u0 - Gs / ds) * exp ((-ds) * ts / Ls)) - ds := by
  have hder : HasDerivAt (fun ts ↦ Ls * log (Gs / ds + (u0 - Gs / ds) * exp ((-ds) * ts / Ls))) _ ts :=
    ((((((hasDerivAt_id' _).const_mul (-ds)).div_const Ls).exp.const_mul (u0 - Gs / ds)).const_add (Gs / ds)).log hne).const_mul Ls
  rw [hder.deriv]
  grind

/-- At time zero, the expression u(ts) takes the value u0. -/
theorem film_solution_satisfies_initial_condition (Gs ds Ls u0 : ℝ) (hGs : 0 < Gs) (hds : 0 < ds) (hLs : 0 < Ls) (hu0 : 0 < u0) :
    Gs / ds + (u0 - Gs / ds) * exp ((-ds) * 0 / Ls) = u0 := by
  norm_num

/-- With Gs replaced by kk·Gs and u starting from the old steady value Gs/ds, the oxide growth rate kk·Gs/u equals kk·ds/(kk − (kk − 1)·exp(−ds·ts/Ls)). -/
theorem oxide_growth_rate_after_peracetic_acid_jump (Gs ds Ls ts kk : ℝ) (hGs : 0 < Gs) (hds : 0 < ds) (hLs : 0 < Ls) (hts : 0 < ts)
    (hkk : 0 < kk)
    (hne : kk * Gs / ds + (Gs / ds - kk * Gs / ds) * exp ((-ds) * ts / Ls) ≠ 0)
    (hne1 : kk - (kk - 1) * exp ((-ds) * ts / Ls) ≠ 0) :
    kk * Gs / (kk * Gs / ds + (Gs / ds - kk * Gs / ds) * exp ((-ds) * ts / Ls)) = kk * ds / (kk - (kk - 1) * exp ((-ds) * ts / Ls)) := by
  field_simp
  ring

/-- With ds replaced by kk·ds and u starting from the old steady value Gs/ds, the expression Gs/u for the growth rate under a film equals kk·ds/(1 + (kk − 1)·exp(−kk·ds·ts/Ls)). -/
theorem oxide_growth_rate_after_hf_jump (Gs ds Ls ts kk : ℝ) (hGs : 0 < Gs) (hds : 0 < ds) (hLs : 0 < Ls) (hts : 0 < ts)
    (hkk : 0 < kk)
    (hne : Gs / (kk * ds) + (Gs / ds - Gs / (kk * ds)) * exp ((-kk) * ds * ts / Ls) ≠ 0)
    (hne1 : 1 + (kk - 1) * exp ((-kk) * ds * ts / Ls) ≠ 0) :
    Gs / (Gs / (kk * ds) + (Gs / ds - Gs / (kk * ds)) * exp ((-kk) * ds * ts / Ls)) = kk * ds / (1 + (kk - 1) * exp ((-kk) * ds * ts / Ls)) := by
  field_simp

end OxideFilmKineticsInTheEtching
